import Mathlib

/-!
# Gate-induced drain leakage: depletion field, tunnelling exponent and sensitivities of the current

In an n-channel silicon transistor held off, the gate depletes the drain surface and electrons tunnel across the band gap. The depletion approximation, a charge-free oxide and WKB tunnelling are assumed.

Here q is the positive elementary charge, x the depth, w the depletion width, Nd the donor density and ep silicon's permittivity. VG, VD are the gate and drain voltages, PG, PD their work functions (energies). Gp is the band-gap energy, ms the tunnelling mass, hb the reduced Planck constant.

Where the bands bend by Gp, v is the oxide voltage: VD − VG plus the flat-band voltage minus Gp/q. The length la is the oxide thickness times the silicon-to-oxide permittivity ratio, so v/la is the surface field. Taking this field as uniform, the leakage is modelled as I = Ap·(v/la)·exp(−Bs·la/v), with constant prefactor Ap and characteristic field Bs = 4√(2·ms)·Gp^(3/2)/(3·q·hb).
-/

open Real

namespace GateInducedDrainLeakageDepletionField

/-- The depletion-layer potential −q·Nd·(w − x)²/(2·ep) has derivative q·Nd·w/ep with respect to depth at the surface x = 0. This is the magnitude of the surface field. -/
theorem depletion_potential_slope_at_surface (w Nd q ep : ℝ) (hw : 0 < w) (hNd : 0 < Nd) (hq : 0 < q) (hep : 0 < ep) :
    deriv (fun x ↦ (-q) * Nd * (w - x) ^ 2 / (2 * ep)) 0 = q * Nd * w / ep := by
  have hder : HasDerivAt (fun x ↦ (-q) * Nd * (w - x) ^ 2 / (2 * ep)) _ 0 :=
    ((((hasDerivAt_id' _).const_sub w).fun_pow 2).const_mul ((-q) * Nd)).div_const (2 * ep)
  rw [hder.deriv]
  ring

/-- The vacuum level in the gate, PG − q·VG, minus that in the neutral drain, PD − q·VD, divided by q, equals the drain-to-gate voltage VD − VG plus the flat-band voltage (PG − PD)/q. -/
theorem vacuum_level_difference_eq_bias_plus_flat_band_voltage (q VG VD PG PD : ℝ) (hq : 0 < q) :
    (PG - q * VG - (PD - q * VD)) / q = VD - VG + (PG - PD) / q := by
  field_simp
  ring

/-- At fixed la, the derivative of ln I with respect to the oxide voltage v is (1 + Γ)/v, where Γ = Bs·la/v is the tunnelling exponent. -/
theorem log_leakage_slope_in_oxide_voltage (v la Bs Ap : ℝ) (hv : 0 < v) (hla : 0 < la) (hBs : 0 < Bs) (hAp : 0 < Ap) :
    deriv (fun v ↦ log (Ap * (v / la) * exp ((-Bs) * la / v))) v = (1 + Bs * la / v) / v := by
  have hder : HasDerivAt (fun v ↦ log (Ap * (v / la) * exp ((-Bs) * la / v))) _ v :=
    ((((hasDerivAt_id' _).div_const la).const_mul Ap).fun_mul ((hasDerivAt_const _ ((-Bs) * la)).fun_div (hasDerivAt_id' _) (by positivity)).exp).log (by positivity)
  rw [hder.deriv]
  field_simp
  ring

/-- At fixed oxide voltage v, la times the derivative of ln I with respect to the scaled oxide thickness la is −(1 + Γ), where Γ = Bs·la/v. -/
theorem log_leakage_sensitivity_to_scaled_oxide_thickness (v la Bs Ap : ℝ) (hv : 0 < v) (hla : 0 < la) (hBs : 0 < Bs) (hAp : 0 < Ap) :
    la * deriv (fun la ↦ log (Ap * (v / la) * exp ((-Bs) * la / v))) la = -(1 + Bs * la / v) := by
  have hder : HasDerivAt (fun la ↦ log (Ap * (v / la) * exp ((-Bs) * la / v))) _ la :=
    ((((hasDerivAt_const _ v).fun_div (hasDerivAt_id' _) (by positivity)).const_mul Ap).fun_mul (((hasDerivAt_id' _).const_mul (-Bs)).div_const v).exp).log (by positivity)
  rw [hder.deriv]
  field_simp
  ring

/-- Replacing the tunnelling mass ms by 9·ms/4 multiplies the uniform-field characteristic field 4√(2·ms)·Gp^(3/2)/(3·q·hb) by 3/2. -/
theorem nine_quarters_mass_gives_three_halves_characteristic_field (q Gp ms hb : ℝ) (hq : 0 < q) (hGp : 0 < Gp) (hms : 0 < ms) (hhb : 0 < hb) :
    4 * √(2 * 9 * ms / 4) * (√Gp) ^ 3 / (3 * q * hb) = 3 / 2 * 4 * √(2 * ms) * (√Gp) ^ 3 / (3 * q * hb) := by
  simp
  ring

end GateInducedDrainLeakageDepletionField
